import Mathlib

/-!
# Decomposition in a hot flow zone: conversion slope, temperature width and axial mixing

A dilute precursor decomposes with first-order rate constant k = A·exp(−E/RT) while crossing an isothermal zone in fixed residence time t; Da = kt.

In steady plug flow the conversion is X = 1−exp(−Da). Here n is Da at a reference temperature and u the increase of E/RT from there, so Da = n·exp(−u). With L = ln(At/ln 2), aa = ln(ln 10/ln 2), bb = ln(ln 2/ln(10/9)) and L > aa, the temperature width between 10% and 90% conversion is ΔT = ΔT₀/((1−aa/L)(1+bb/L)), where ΔT₀ = (aa+bb)E/(RL²). The variable x is 1/L or L, as each comment states.

With axial dispersion, p is the Péclet number, z the position divided by the zone length, y = √(p²/4+p·Da), and f(z) = exp(−p(1−z)/2)·[cosh(y(1−z))+(p/(2y))·sinh(y(1−z))] the concentration divided by its outlet value. The Danckwerts boundary conditions are f′(1) = 0 and f(0)−f′(0)/p = 1/(1−X).
-/

open Real

namespace DecompositionInAHotFlowZone

/-- At the temperature where the Damköhler number Da equals n, the derivative of the plug-flow conversion with respect to E/RT is −n·exp(−n). -/
theorem conversion_slope_in_reduced_inverse_temperature (n : ℝ) (hn : 0 < n) :
    deriv (fun u ↦ 1 - exp ((-n) * exp (-u))) 0 = (-n) * exp (-n) := by
  have hder : HasDerivAt (fun u ↦ 1 - exp ((-n) * exp (-u))) _ 0 :=
    ((hasDerivAt_id' _).fun_neg.exp.const_mul (-n)).exp.const_sub 1
  rw [hder.deriv]
  simp
  ring

/-- With x = 1/L, the derivative of the width ratio ΔT/ΔT₀ = 1/((1 − aa·x)(1 + bb·x)) with respect to x is −(bb − aa) at x = 0. -/
theorem width_ratio_first_order_coefficient (aa bb : ℝ) (haa : 0 < aa) (hbb : 0 < bb) (hne : (1 - aa * 0) * (1 + bb * 0) ≠ 0) :
    deriv (fun x ↦ 1 / ((1 - aa * x) * (1 + bb * x))) 0 = -(bb - aa) := by
  have hder : HasDerivAt (fun x ↦ 1 / ((1 - aa * x) * (1 + bb * x))) _ 0 :=
    (hasDerivAt_const _ 1).fun_div ((((hasDerivAt_id' _).const_mul aa).const_sub 1).fun_mul (((hasDerivAt_id' _).const_mul bb).const_add 1)) (by positivity)
  rw [hder.deriv]
  ring

/-- With x = L, the inverse width ratio ΔT₀/ΔT = (1 − aa/x)(1 + bb/x) equals exactly 1 + (bb − aa)/x − aa·bb/x². -/
theorem inverse_width_ratio_expanded (x aa bb : ℝ) (hx : 0 < x) (haa : 0 < aa) (hbb : 0 < bb) :
    (1 - aa / x) * (1 + bb / x) = 1 + (bb - aa) / x - aa * bb / x ^ 2 := by
  ring

/-- The concentration profile with axial dispersion satisfies 1 + f′(1) = 1, that is, its gradient vanishes at the outlet z = 1. -/
theorem dispersion_profile_meets_outlet_condition (p y : ℝ) (hp : 0 < p) (hy : 0 < y) :
    1 + deriv (fun z ↦ exp ((-p) * (1 - z) / 2) * (cosh (y * (1 - z)) + p / (2 * y) * sinh (y * (1 - z)))) 1 = 1 := by
  have hder : HasDerivAt (fun z ↦ exp ((-p) * (1 - z) / 2) * (cosh (y * (1 - z)) + p / (2 * y) * sinh (y * (1 - z)))) _ 1 :=
    ((((hasDerivAt_id' _).const_sub 1).const_mul (-p)).div_const 2).exp.fun_mul ((((hasDerivAt_id' _).const_sub 1).const_mul y).cosh.fun_add ((((hasDerivAt_id' _).const_sub 1).const_mul y).sinh.const_mul (p / (2 * y))))
  rw [hder.deriv]
  simp only [Real.sinh_eq, Real.cosh_eq, Real.tanh_eq_sinh_div_cosh]
  field_simp
  ring

/-- For the concentration profile with axial dispersion, the inlet expression f(0) − f′(0)/p equals exp(−p/2)·[cosh y + (Da + p/2)·(sinh y)/y], with Da written as y²/p − p/4. -/
theorem dispersion_profile_inlet_expression (p y : ℝ) (hp : 0 < p) (hy : 0 < y) :
    exp ((-p) / 2) * (cosh y + p / (2 * y) * sinh y) - deriv (fun z ↦ exp ((-p) * (1 - z) / 2) * (cosh (y * (1 - z)) + p / (2 * y) * sinh (y * (1 - z)))) 0 / p = exp ((-p) / 2) * (cosh y + (y ^ 2 / p - p / 4 + p / 2) * sinh y / y) := by
  have hder : HasDerivAt (fun z ↦ exp ((-p) * (1 - z) / 2) * (cosh (y * (1 - z)) + p / (2 * y) * sinh (y * (1 - z)))) _ 0 :=
    ((((hasDerivAt_id' _).const_sub 1).const_mul (-p)).div_const 2).exp.fun_mul ((((hasDerivAt_id' _).const_sub 1).const_mul y).cosh.fun_add ((((hasDerivAt_id' _).const_sub 1).const_mul y).sinh.const_mul (p / (2 * y))))
  rw [hder.deriv]
  field_simp
  ring

end DecompositionInAHotFlowZone
